import Mathlib

/-!
# Charging of a shaded antenna as a random walk: mean and variance of the time to gain one charge

During plasma etching, a conducting floor shaded by an insulating mask is joined to a transistor gate and holds n net elementary charges. Ions and electrons arrive as independent Poisson streams, raising and lowering n by one. The ion arrival rate is a, and s is the electron arrival rate at level n divided by a.

Let T be the time to first reach n + 1 from n, and τ its mean; tp is the mean time to first reach n from n − 1. Conditioning on the first arrival gives τ = 1/[a(1 + s)] + [s/(1 + s)](tp + τ). For s < 1 independent of n, the derivation gives ⟨T²⟩ = 2τ²/(1 − s), so the variance of T divided by τ² is 2/(1 − s) − 1. These relations are taken as premises; the theorems check algebraic steps that use them.
-/

open Real

namespace ChargingOfAShadedAntennaAs

/-- For positive a, s and tp, the value τ = (1 + s·a·tp)/a satisfies the first-arrival equation τ = 1/[a(1 + s)] + [s/(1 + s)](tp + τ) for the mean time to gain one charge. -/
theorem passage_time_recursion_solves_first_arrival_equation (a tp s : ℝ) (ha : 0 < a) (htp : 0 < tp) (hs : 0 < s) :
    1 / (a * (1 + s)) + s / (1 + s) * (tp + (1 + s * a * tp) / a) = (1 + s * a * tp) / a := by
  field_simp
  ring

/-- For s > 0 and s ≠ 1, the expression 2/(1 − s) − 1 equals (1 + s)/(1 − s). For a constant electron fraction s < 1, this expression is the variance of the passage time divided by its squared mean. -/
theorem passage_time_relative_variance_simplifies (s : ℝ) (hs : 0 < s) (hne : 1 - s ≠ 0) :
    2 / (1 - s) - 1 = (1 + s) / (1 - s) := by
  field_simp
  ring

end ChargingOfAShadedAntennaAs
